import Mathlib

/-!
# Mode counting, photon flux and inversion in a GaAs laser

A GaAs laser of length Lc below threshold has uniform gain, two equal facets of power reflectivity y, and a Lorentzian spontaneous line. At vacuum wavelength lam the phase index is n0 − n1·lam, with group index n0; elsewhere these indices are nn and nz. D is the line's full width at half maximum in wavelength, Va the active volume, Gc the confinement factor. The photon flux towards one facet is fz at distance z from the other facet and fL at z = Lc; gg is the net modal gain, sg the spontaneous source per length and direction. q is the fringe maximum over minimum, vq = ln(1/a) with a the round-trip amplitude factor. Upper and lower states have Fermi occupations fc and fv; x1 and x2 are their energies minus their quasi-Fermi energies, divided by k_BT. w is the population inversion factor minus 1.
-/

open Real

namespace ModeCountingPhotonFluxAndInversion

/-- For a phase index linear in wavelength, minus the wavelength derivative of the mode count per volume, 8π(n0 − n1·lam)³/(3·lam³), is 8π(n0 − n1·lam)²·n0/lam⁴. -/
theorem mode_density_per_wavelength (n0 n1 lam : ℝ) (hn0 : 0 < n0) (hn1 : 0 < n1) (hlam : 0 < lam) :
    -deriv (fun lam ↦ 8 * π * (n0 - n1 * lam) ^ 3 / (3 * lam ^ 3)) lam = 8 * π * (n0 - n1 * lam) ^ 2 * n0 / lam ^ 4 := by
  have hder : HasDerivAt (fun lam ↦ 8 * π * (n0 - n1 * lam) ^ 3 / (3 * lam ^ 3)) _ lam :=
    (((((hasDerivAt_id' _).const_mul n1).const_sub n0).fun_pow 3).const_mul (8 * π)).fun_div (((hasDerivAt_id' _).fun_pow 3).const_mul 3) (by positivity)
  rw [hder.deriv]
  field_simp
  ring

/-- The confinement factor times the peak value of the Lorentzian line, divided by active volume times mode density, equals Gc·lam⁴/(4π²·nn²·nz·Va·D). This is the spontaneous emission factor without excess noise. -/
theorem emission_factor_at_line_centre (lam D Va Gc nn nz : ℝ) (hlam : 0 < lam) (hD : 0 < D) (hVa : 0 < Va) (hGc : 0 < Gc)
    (hnn : 0 < nn) (hnz : 0 < nz) (hne : 0 ^ 2 + D ^ 2 / 4 ≠ 0) :
    Gc * (D / (2 * π) / (0 ^ 2 + D ^ 2 / 4)) / (Va * 8 * π * nn ^ 2 * nz / lam ^ 4) = Gc * lam ^ 4 / (4 * π ^ 2 * nn ^ 2 * nz * Va * D) := by
  field_simp
  ring

/-- The given flux profile fz has the derivative gg·fz + sg along the cavity, the sum of net gain and spontaneous source. -/
theorem flux_profile_satisfies_growth_equation (Lc gg sg z y fL fz : ℝ) (hLc : 0 < Lc) (hgg : 0 < gg) (hsg : 0 < sg) (hz : 0 < z)
    (hy : 0 < y) (hne : gg * (1 - y * exp (gg * Lc)) ≠ 0)
    (efL : fL = sg * (exp (gg * Lc) - 1) / (gg * (1 - y * exp (gg * Lc))))
    (efz : fz = y * fL * exp (gg * z) + sg * (exp (gg * z) - 1) / gg) :
    deriv (fun z ↦ y * (sg * (exp (gg * Lc) - 1) / (gg * (1 - y * exp (gg * Lc)))) * exp (gg * z) + sg * (exp (gg * z) - 1) / gg) z = gg * fz + sg := by
  subst efz efL
  have hder : HasDerivAt (fun z ↦ y * (sg * (exp (gg * Lc) - 1) / (gg * (1 - y * exp (gg * Lc)))) * exp (gg * z) + sg * (exp (gg * z) - 1) / gg) _ z :=
    (((hasDerivAt_id' _).const_mul gg).exp.const_mul (y * (sg * (exp (gg * Lc) - 1) / (gg * (1 - y * exp (gg * Lc)))))).fun_add (((((hasDerivAt_id' _).const_mul gg).exp.sub_const 1).const_mul sg).div_const gg)
  rw [hder.deriv]
  field_simp
  ring

/-- The flux profile that starts with the reflected flux y·fL at one facet reaches the value fL at the other facet, z = Lc. -/
theorem flux_profile_matches_facet_flux (Lc gg sg y fL : ℝ) (hLc : 0 < Lc) (hgg : 0 < gg) (hsg : 0 < sg) (hy : 0 < y)
    (hne : gg * (1 - y * exp (gg * Lc)) ≠ 0)
    (efL : fL = sg * (exp (gg * Lc) - 1) / (gg * (1 - y * exp (gg * Lc)))) :
    y * (sg * (exp (gg * Lc) - 1) / (gg * (1 - y * exp (gg * Lc)))) * exp (gg * Lc) + sg * (exp (gg * Lc) - 1) / gg = fL := by
  subst efL
  grind

/-- For a phase index linear in wavelength, the resonance order 2·Lc·(n0 − n1·lam)/lam falls with wavelength at the rate 2·Lc·n0/lam². -/
theorem resonance_order_derivative (n0 n1 lam Lc : ℝ) (hn0 : 0 < n0) (hn1 : 0 < n1) (hlam : 0 < lam) (hLc : 0 < Lc) :
    -deriv (fun lam ↦ 2 * Lc * (n0 - n1 * lam) / lam) lam = 2 * Lc * n0 / lam ^ 2 := by
  have hder : HasDerivAt (fun lam ↦ 2 * Lc * (n0 - n1 * lam) / lam) _ lam :=
    ((((hasDerivAt_id' _).const_mul n1).const_sub n0).const_mul (2 * Lc)).fun_div (hasDerivAt_id' _) (by positivity)
  rw [hder.deriv]
  ring

/-- The relative sensitivity of vq to the fringe ratio, d ln vq/d ln q, equals −√q/((q − 1)·vq). -/
theorem log_sensitivity_to_fringe_ratio (q vq : ℝ) (hq : 0 < q) (hne : √q - 1 ≠ 0) (hne1 : vq ≠ 0) (hne2 : (q - 1) * vq ≠ 0)
    (evq : vq = log ((√q + 1) / (√q - 1))) :
    q * deriv (fun q ↦ log ((√q + 1) / (√q - 1))) q / vq = (-√q) / ((q - 1) * vq) := by
  subst evq
  have hder : HasDerivAt (fun q ↦ log ((√q + 1) / (√q - 1))) _ q :=
    ((((hasDerivAt_id' _).sqrt (by positivity)).add_const 1).fun_div (((hasDerivAt_id' _).sqrt (by positivity)).sub_const 1) hne).log (by positivity)
  rw [hder.deriv]
  grind

/-- For Fermi occupations of the two states, the inversion factor fc(1 − fv)/(fc − fv) equals 1/(1 − exp(x1 − x2)). -/
theorem inversion_factor_from_fermi_occupations (x1 x2 fc fv : ℝ) (hne : fc - fv ≠ 0) (hne1 : 1 - exp (x1 - x2) ≠ 0)
    (efc : fc = 1 / (1 + exp x1)) (efv : fv = 1 / (1 + exp x2)) :
    fc * (1 - fv) / (fc - fv) = 1 / (1 - exp (x1 - x2)) := by
  subst efv efc
  simp only [Real.exp_add, Real.exp_sub, Real.exp_neg]
  field_simp
  ring

/-- The logarithm of the inversion factor 1 + w divided by its excess w over one has the derivative −1/(w(1 + w)) with respect to w. -/
theorem derivative_of_log_inversion_ratio (w : ℝ) (hw : 0 < w) :
    deriv (fun w ↦ log ((1 + w) / w)) w = (-1) / (w * (1 + w)) := by
  have hder : HasDerivAt (fun w ↦ log ((1 + w) / w)) _ w :=
    (((hasDerivAt_id' _).const_add 1).fun_div (hasDerivAt_id' _) (by positivity)).log (by positivity)
  rw [hder.deriv]
  field_simp
  ring

end ModeCountingPhotonFluxAndInversion
